import Mathlib

/-!
# Solute rejection at a planar freezing front

A melt with uniform initial solute concentration C₀ freezes behind a planar front of constant speed V. Solute diffuses in the liquid with constant diffusivity D and does not diffuse in the solid. There is no convection, and the liquid ahead of the front is treated as unbounded.

kx is the partition coefficient, the ratio of solid to liquid concentration at the front, with 0 < kx < 1. ss is the Laplace variable belonging to the scaled time τ = V²t/D. mroot is the decay constant, in the scaled distance Vx/D ahead of the front, of the transformed excess concentration in the liquid. sighat is the Laplace transform of C_S/C₀, where C_S is the concentration in the solid as it forms. In the steady state, the excess solute per area ahead of the front is (C₀D/V)·(1 − kx)/kx.
-/

open Real

namespace SoluteRejectionAtAPlanarFreezing

/-- The Laplace transform of the scaled solid concentration is the difference of the two partial fractions 1/(mroot − 1) and 1/(mroot − 1 + kx). -/
theorem solid_concentration_transform_partial_fractions (kx ss mroot sighat : ℝ) (hkx : 0 < kx) (hss : 0 < ss) (hne : ss * (mroot - 1 + kx) ≠ 0)
    (hne1 : mroot - 1 ≠ 0) (hne2 : mroot - 1 + kx ≠ 0)
    (emroot : mroot = (1 + √(1 + 4 * ss)) / 2)
    (esighat : sighat = kx * mroot / (ss * (mroot - 1 + kx))) :
    sighat = 1 / (mroot - 1) - 1 / (mroot - 1 + kx) := by
  subst esighat emroot
  grind

/-- The Laplace transform of the scaled solute deficit of the solid, 1 − C_S/C₀, equals (1 − kx)/(mroot·(mroot − 1 + kx)). -/
theorem solid_deficit_transform (kx ss mroot sighat : ℝ) (hkx : 0 < kx) (hss : 0 < ss) (hne : ss * (mroot - 1 + kx) ≠ 0)
    (hne1 : mroot * (mroot - 1 + kx) ≠ 0) (emroot : mroot = (1 + √(1 + 4 * ss)) / 2)
    (esighat : sighat = kx * mroot / (ss * (mroot - 1 + kx))) :
    1 / ss - sighat = (1 - kx) / (mroot * (mroot - 1 + kx)) := by
  subst esighat emroot
  grind

/-- The derivative of ln((1 − kx)/kx) with respect to kx, multiplied by kx, equals −1/(1 − kx). This is the relative sensitivity of the factor (1 − kx)/kx in the steady excess to the partition coefficient. -/
theorem log_sensitivity_of_excess_factor_to_partition_coefficient (kx : ℝ) (hkx : 0 < kx) (hne : 1 - kx ≠ 0) :
    kx * deriv (fun kx ↦ log ((1 - kx) / kx)) kx = (-1) / (1 - kx) := by
  have hder : HasDerivAt (fun kx ↦ log ((1 - kx) / kx)) _ kx :=
    (((hasDerivAt_id' _).const_sub 1).fun_div (hasDerivAt_id' _) (by positivity)).log (by positivity)
  rw [hder.deriv]
  field_simp
  ring

end SoluteRejectionAtAPlanarFreezing
